import Mathlib

/-!
# Facet pyramids and the volume of a cubo-octahedral crystal

A crystal grows from a point and is bounded by six {100} and eight {111} facets, which advance along their normals at constant speeds v₁₀₀ and v₁₁₁. Lengths are measured in units of v₁₀₀t, where t is the growth time. The symbol s stands for √3 v₁₁₁/v₁₀₀, the sum of the coordinates on the {111} plane of the positive octant. The {100} planes then lie at distance 1 from the centre and the {111} planes at distance s/√3.

Each facet is the base of a pyramid with its tip at the centre. The facet areas and the crystal volume enter as given expressions in s, one set for 2 ≤ s ≤ 3, where the {111} facets are triangles, and one for 1 ≤ s ≤ 2, where they are hexagons between the two limits. The factor √3 in the {111} area cancels against the pyramid height.
-/

open Real

namespace FacetPyramidsAndTheVolumeOf

/-- With the area and volume expressions for 2 ≤ s ≤ 3, the volumes of the six {100} pyramids and the eight {111} pyramids add up to the volume of the crystal. -/
theorem facet_pyramids_sum_to_volume_triangular_111 (s : ℝ) (hs : 0 < s) :
    (6 * (4 - 2 * (3 - s) ^ 2) + 8 * s * (3 - s) ^ 2 / 2) / 3 = 8 * (1 - (3 - s) ^ 3 / 6) := by
  ring

/-- With the area and volume expressions for 1 ≤ s ≤ 2, the volumes of the six {100} pyramids and the eight {111} pyramids add up to the volume of the crystal. -/
theorem facet_pyramids_sum_to_volume_hexagonal_111 (s : ℝ) (hs : 0 < s) :
    (6 * 2 * (s - 1) ^ 2 + 8 * s * (6 * s - 2 * s ^ 2 - 3) / 2) / 3 = 8 * (s ^ 3 - 3 * (s - 1) ^ 3) / 6 := by
  ring

end FacetPyramidsAndTheVolumeOf
